import Mathlib

/-!
# One-loop correction to the nuclear-size shift of S levels: one pole and one mode

A static nucleus of root-mean-square radius y raises an electron's S level by E₀ = (2π/3)·Za·y²·Za³/π. Here al is α, Za is Zα, ħ = c = electron mass = 1, and the common factor (reduced mass)³/n³ is omitted. In the scattering approximation the one-loop correction is al·Za·E₀·C_G, where C_G = 24/(π²y²) ∫₀^∞ L(k)(1 − G²)/k² dk, with exchanged momentum k, form factor G and radiative insertion L.

The model takes G to be Gp = b²/(b² + k²), with b² = 6/y², and L = w/(k² + q²), one mode of mass q and weight w. ker is (1 − Gp²)/k² in partial fractions. base is π/(2bq(b + q)), the value, taken as given, of ∫₀^∞ dk/((k² + b²)(k² + q²)). With x = q/b, C_G = (4w/πq)·Sx, where Sx = (4 + 3x)/(4(1 + x)²); Sc is its deficit from 1.
-/

open Real

namespace OneLoopCorrectionToTheNuclear

/-- The two-photon exchange prefactor 16(Zα)⁵/π times the loop factor α/π, divided by α·Zα·E₀, equals 24/(π²y²), where y is the nuclear root-mean-square radius. -/
theorem normalised_size_correction_prefactor (y Za al : ℝ) (hy : 0 < y) (hZa : 0 < Za) (hal : 0 < al) :
    16 * Za ^ 5 / π * (al / π) / (al * Za * (2 * π / 3) * Za * y ^ 2 * Za ^ 3 / π) = 24 / (π ^ 2 * y ^ 2) := by
  field_simp
  ring

/-- For the one-pole form factor Gp = b²/(b² + k²) with positive k and b, the kernel (1 − Gp²)/k² equals 1/(b² + k²) + b²/(b² + k²)². -/
theorem one_pole_kernel_partial_fractions (k b Gp ker : ℝ) (hk : 0 < k) (hb : 0 < b) (eGp : Gp = b ^ 2 / (b ^ 2 + k ^ 2))
    (eker : ker = 1 / (b ^ 2 + k ^ 2) + b ^ 2 / (b ^ 2 + k ^ 2) ^ 2) :
    (1 - Gp ^ 2) / k ^ 2 = ker := by
  subst eker eGp
  field_simp
  ring

/-- For positive pole mass b and mode mass q, the expression π/(2bq(b + q)) minus b/2 times its derivative with respect to b equals π(4b + 3q)/(4bq(b + q)²). -/
theorem one_mode_base_and_derivative_term_sum (q b base : ℝ) (hq : 0 < q) (hb : 0 < b) (ebase : base = π / (2 * b * q * (b + q))) :
    base - b / 2 * deriv (fun b ↦ π / (2 * b * q * (b + q))) b = π * (4 * b + 3 * q) / (4 * b * q * (b + q) ^ 2) := by
  subst ebase
  have hder : HasDerivAt (fun b ↦ π / (2 * b * q * (b + q))) _ b :=
    (hasDerivAt_const _ π).fun_div ((((hasDerivAt_id' _).const_mul 2).mul_const q).fun_mul ((hasDerivAt_id' _).add_const q)) (by positivity)
  rw [hder.deriv]
  field_simp
  ring

/-- For a positive ratio x of mode mass to pole mass, the size factor Sx = (4 + 3x)/(4(1 + x)²) falls short of 1 by x(5 + 4x)/(4(1 + x)²). -/
theorem one_sub_size_factor_closed_form (x Sc Sx : ℝ) (hx : 0 < x) (eSc : Sc = x * (5 + 4 * x) / (4 * (1 + x) ^ 2))
    (eSx : Sx = (4 + 3 * x) / (4 * (1 + x) ^ 2)) :
    1 - Sx = Sc := by
  subst eSx eSc
  field_simp
  ring

end OneLoopCorrectionToTheNuclear
